import Mathlib

/-!
# The d-band and exchange part of the surface energy of a magnetic d metal

A body-centred cubic d metal has an ideal (100) surface, neutral atoms and N d electrons per atom, at zero temperature. The local density of d states of each spin is a rectangle, of width w in the bulk and v in the surface layer, with v < w. An atom with μ more spin-up than spin-down electrons has the exchange energy −Iμ²/4, with the same I > 0 in the bulk and at the surface. The largest possible μ is the saturated moment m = min(N, 10 − N), which is 5 at half filling. For magnetic surface atoms, b = min(5I, w) − v > 0. In this model the d-band and exchange part of the surface energy, per surface atom, is ((w − v)m(10 − m) − bm²)/20. It is differentiated with respect to m, with w, v and b fixed.
-/

open Real

namespace TheDBandAndExchangePart

/-- At half filling, m = 5, the derivative of the d-band and exchange part of the surface energy per surface atom with respect to the saturated moment m is −b/2. -/
theorem d_band_exchange_surface_energy_slope_at_half_filling (w v b : ℝ) (hw : 0 < w) (hv : 0 < v) (hb : 0 < b) :
    deriv (fun m ↦ ((w - v) * m * (10 - m) - b * m ^ 2) / 20) 5 = (-b) / 2 := by
  have hder : HasDerivAt (fun m ↦ ((w - v) * m * (10 - m) - b * m ^ 2) / 20) _ 5 :=
    ((((hasDerivAt_id' _).const_mul (w - v)).fun_mul ((hasDerivAt_id' _).const_sub 10)).fun_sub (((hasDerivAt_id' _).fun_pow 2).const_mul b)).div_const 20
  rw [hder.deriv]
  ring

/-- The derivative of the d-band and exchange part of the surface energy per surface atom with respect to the saturated moment m is zero at m = 5(w − v)/(w − v + b), provided that the denominator is not zero. -/
theorem d_band_exchange_surface_energy_stationary_at_moment (w v b : ℝ) (hw : 0 < w) (hv : 0 < v) (hb : 0 < b) (hne : w - v + b ≠ 0) :
    deriv (fun m ↦ ((w - v) * m * (10 - m) - b * m ^ 2) / 20) (5 * (w - v) / (w - v + b)) = 0 := by
  have hder : HasDerivAt (fun m ↦ ((w - v) * m * (10 - m) - b * m ^ 2) / 20) _ (5 * (w - v) / (w - v + b)) :=
    ((((hasDerivAt_id' _).const_mul (w - v)).fun_mul ((hasDerivAt_id' _).const_sub 10)).fun_sub (((hasDerivAt_id' _).fun_pow 2).const_mul b)).div_const 20
  rw [hder.deriv]
  grind

end TheDBandAndExchangePart
